import Mathlib

/-!
# Charging energies, vertical gaps and electron transfer in a periodic cell

A molecule's charge changes from q0 to q1 in a linear medium with slow polarisation x. The energy at charge q is cc·q²/2 − gg·q·x + kk·x²/2: cc/2 is the coefficient of q² at x = 0 (fast response only), gg the coupling and kk the stiffness of x. The relaxed polarisation is x = gg·q/kk. A vertical gap is the energy at q1 minus that at q0 for the same x.

For electron transfer in a periodic cubic cell of edge L, opposite charges ±e sit on non-overlapping donor and acceptor shells of radii a and b, with centres D apart. The periodic potential of a unit charge is taken as 1/r − w/L + 2πr²/(3L³), with w the dimensionless lattice constant; its remaining harmonic part is left out. Energies are in units of e²/(8πε₀ε), with ε the relative permittivity.
-/

open Real

namespace ChargingEnergiesVerticalGapsAndElectron

/-- Half the difference between the vertical gaps at the relaxed polarisations of q0 and q1 equals the energy of charging by q1 − q0 with the fast response only, minus that with the full response. -/
theorem half_gap_difference_eq_fast_sub_full_charging_energy (q0 q1 gg kk cc : ℝ) (hq0 : 0 < q0) (hq1 : 0 < q1) (hgg : 0 < gg) (hkk : 0 < kk)
    (hcc : 0 < cc) :
    (cc * (q1 ^ 2 - q0 ^ 2) / 2 - gg * (q1 - q0) * gg * q0 / kk - (cc * (q1 ^ 2 - q0 ^ 2) / 2 - gg * (q1 - q0) * gg * q1 / kk)) / 2 = cc * (q1 - q0) ^ 2 / 2 - (cc - gg ^ 2 / kk) * (q1 - q0) ^ 2 / 2 := by
  ring

/-- Half the sum of the vertical gaps at the relaxed polarisations of q0 and q1 equals the change in energy from q0 to q1 when the slow polarisation is relaxed at both charges. -/
theorem half_gap_sum_eq_relaxed_energy_change (q0 q1 gg kk cc : ℝ) (hq0 : 0 < q0) (hq1 : 0 < q1) (hgg : 0 < gg) (hkk : 0 < kk)
    (hcc : 0 < cc) :
    (cc * (q1 ^ 2 - q0 ^ 2) / 2 - gg * (q1 - q0) * gg * q0 / kk + (cc * (q1 ^ 2 - q0 ^ 2) / 2 - gg * (q1 - q0) * gg * q1 / kk)) / 2 = (cc - gg ^ 2 / kk) * (q1 ^ 2 - q0 ^ 2) / 2 := by
  ring

/-- When the donor and acceptor self-energies are combined with their mutual attraction, the terms in w and the terms in a² and b² cancel. The only term left that depends on the cell size is −4πD²/(3L³). -/
theorem donor_acceptor_energy_lattice_constant_cancels (a b L w D : ℝ) (ha : 0 < a) (hb : 0 < b) (hL : 0 < L) (hw : 0 < w) (hD : 0 < D) :
    1 / a - w / L + 4 * π * a ^ 2 / (3 * L ^ 3) + (1 / b - w / L + 4 * π * b ^ 2 / (3 * L ^ 3)) - 2 * (1 / D - w / L + 2 * π * (D ^ 2 + a ^ 2 + b ^ 2) / (3 * L ^ 3)) = 1 / a + 1 / b - 2 / D - 4 * π * D ^ 2 / (3 * L ^ 3) := by
  ring

end ChargingEnergiesVerticalGapsAndElectron
